import Mathlib

/-!
# Boron diffusion enhancement by interstitials injected during oxidation of silicon

Oxidation of a silicon surface injects self-interstitials, which enhance the diffusion of buried boron. Here z is the depth below the stationary oxidising interface, and u = C_I/C_I* − 1 is the supersaturation of the interstitial concentration C_I over its equilibrium value C_I*. Interstitials have constant diffusivity D_I and are captured at the net rate k(C_I − C_I*), with k constant. Their steady, bounded profile is u = s0·exp(−z/Ls), where s0 > 0 is the surface supersaturation and Ls = √(D_I/k) is the decay length.

The enhancement E is the boron diffusivity divided by its equilibrium value. At equilibrium, interstitials carry the fraction f of that diffusivity and vacancies the fraction 1 − f. Each part is proportional to the concentration of its defect, and vacancies stay at equilibrium.
-/

open Real

namespace BoronDiffusionEnhancementByInterstitialsInjected

/-- The interstitial contribution f(1 + u) and the equilibrium vacancy contribution 1 − f add up to the enhancement 1 + f·u. -/
theorem enhancement_eq_one_add_fraction_mul_supersaturation (u f : ℝ) (hu : 0 < u) (hf : 0 < f) :
    f * (1 + u) + (1 - f) = 1 + f * u := by
  ring

/-- For positive z, Ls, s0 and f, the enhancement profile E(z) = 1 + f·s0·exp(−z/Ls) satisfies −d(ln E)/dz = (1 − 1/E)/Ls. -/
theorem neg_log_slope_of_enhancement_profile (z Ls s0 f : ℝ) (hz : 0 < z) (hLs : 0 < Ls) (hs0 : 0 < s0) (hf : 0 < f) :
    -deriv (fun z ↦ log (1 + f * s0 * exp ((-z) / Ls))) z = (1 - 1 / (1 + f * s0 * exp ((-z) / Ls))) / Ls := by
  have hder : HasDerivAt (fun z ↦ log (1 + f * s0 * exp ((-z) / Ls))) _ z :=
    ((((hasDerivAt_id' _).fun_neg.div_const Ls).exp.const_mul (f * s0)).const_add 1).log (by positivity)
  rw [hder.deriv]
  field_simp
  ring

end BoronDiffusionEnhancementByInterstitialsInjected
